import Mathlib

/-!
# Conversion gain and settling of a source follower with bootstrapped gate capacitance

An electron packet of charge −qn arrives at once on an isolated sense node that drives the gate of a source follower. The transistor is linearized, its drain and body are at fixed potential, and all capacitances are constant. The node has capacitance cf to fixed potentials and cb to the follower output; cl is the load capacitance from output to fixed potential. The transconductance is gmm, and gg is the sum of body transconductance, output conductance and load conductance. The settled follower gain from node to output is a or af, and ce = cf + (1 − af)·cb is the effective node capacitance. The conversion gain, the magnitude of the settled output change per electron, is the elementary charge times a / (cf + (1 − a)·cb). The output changes by ui just after arrival and by uf after settling, with time constant tau.
-/

open Real

namespace ConversionGainAndSettlingOfA

/-- The relative sensitivity of the conversion gain to the follower gain equals the total node capacitance cf + cb divided by the effective node capacitance. -/
theorem conversion_gain_relative_sensitivity_to_follower_gain (a cf cb : ℝ) (ha : 0 < a) (hcf : 0 < cf) (hcb : 0 < cb) (hne : cf + (1 - a) * cb ≠ 0) :
    deriv (fun a ↦ a / (cf + (1 - a) * cb)) a * (cf + (1 - a) * cb) = (cf + cb) / (cf + (1 - a) * cb) := by
  have hder : HasDerivAt (fun a ↦ a / (cf + (1 - a) * cb)) _ a :=
    (hasDerivAt_id' _).fun_div ((((hasDerivAt_id' _).const_sub 1).mul_const cb).const_add cf) hne
  rw [hder.deriv]
  field_simp
  ring

/-- The ratio of the output change just after the packet arrives to the settled output change equals cb divided by the product of transconductance and time constant. -/
theorem initial_to_settled_output_change_ratio (gmm gg qn cl cf cb af ce tau uf ui : ℝ) (hgmm : 0 < gmm) (hgg : 0 < gg) (hqn : 0 < qn)
    (hcl : 0 < cl) (hcf : 0 < cf) (hcb : 0 < cb) (hne : ce ≠ 0) (hne1 : uf ≠ 0)
    (hne2 : gmm * tau ≠ 0) (eaf : af = gmm / (gmm + gg)) (ece : ce = cf + (1 - af) * cb)
    (etau : tau = ((cf + cb) / ce * cl + cb * cf / ce) / (gmm + gg))
    (euf : uf = (-qn) * af / ce) (eui : ui = (-qn) * cb / (cl * (cf + cb) + cb * cf)) :
    ui / uf = cb / (gmm * tau) := by
  subst eui euf etau ece eaf
  field_simp

/-- With the other capacitances and the conductances held fixed, the derivative of the settling time constant with respect to cb is cf·(af·cl + cf) / ((gmm + gg)·ce²). -/
theorem deriv_time_constant_wrt_bootstrapped_capacitance (gmm gg cl cf cb af ce : ℝ) (hgmm : 0 < gmm) (hgg : 0 < gg) (hcl : 0 < cl) (hcf : 0 < cf)
    (hcb : 0 < cb) (hne : cf + (1 - gmm / (gmm + gg)) * cb ≠ 0)
    (hne1 : (gmm + gg) * ce ^ 2 ≠ 0) (eaf : af = gmm / (gmm + gg))
    (ece : ce = cf + (1 - af) * cb) :
    deriv (fun cb ↦ ((cf + cb) / (cf + (1 - gmm / (gmm + gg)) * cb) * cl + cb * cf / (cf + (1 - gmm / (gmm + gg)) * cb)) / (gmm + gg)) cb = cf * (af * cl + cf) / ((gmm + gg) * ce ^ 2) := by
  subst ece eaf
  have hder : HasDerivAt (fun cb ↦ ((cf + cb) / (cf + (1 - gmm / (gmm + gg)) * cb) * cl + cb * cf / (cf + (1 - gmm / (gmm + gg)) * cb)) / (gmm + gg)) _ cb :=
    (((((hasDerivAt_id' _).const_add cf).fun_div (((hasDerivAt_id' _).const_mul (1 - gmm / (gmm + gg))).const_add cf) hne).mul_const cl).fun_add (((hasDerivAt_id' _).mul_const cf).fun_div (((hasDerivAt_id' _).const_mul (1 - gmm / (gmm + gg))).const_add cf) hne)).div_const (gmm + gg)
  rw [hder.deriv]
  field_simp
  ring

end ConversionGainAndSettlingOfA
